import Mathlib

/-!
# Cost of the stepwise four-index transformation of two-electron integrals

Two-electron integrals over n real basis functions are transformed to molecular orbitals one index at a time. Cost is counted in multiply-adds, with dense arrays, row-times-column matrix multiplication and no use of symmetry. If m1, m2, m3, m4 are the numbers of orbitals needed for the indices transformed in steps 1 to 4, the total cost is

W(m1, m2, m3, m4) = m1·n⁴ + m1·m2·n³ + m1·m2·m3·n² + m1·m2·m3·m4·n.

The closed-shell second-order Møller–Plesset energy needs the block (ia|jb), where i, j run over the o doubly occupied orbitals and a, b over the v = n − o virtual orbitals. The occupied fraction is x = o/n. With the occupied indices first, the last three steps together cost 1 − (1 − x)³ times the first. The theorems are algebraic identities for these cost expressions, with all symbols taken as positive reals.
-/

open Real

namespace CostOfTheStepwiseFourIndex

/-- Exchanging the indices transformed in steps 1 and 2 changes the total cost by n⁴·(m2 − m1). -/
theorem cost_change_on_swapping_steps_one_and_two (n m1 m2 m3 m4 : ℝ) (hn : 0 < n) (hm1 : 0 < m1) (hm2 : 0 < m2) (hm3 : 0 < m3)
    (hm4 : 0 < m4) :
    m2 * n ^ 4 + m2 * m1 * n ^ 3 + m2 * m1 * m3 * n ^ 2 + m2 * m1 * m3 * m4 * n - (m1 * n ^ 4 + m1 * m2 * n ^ 3 + m1 * m2 * m3 * n ^ 2 + m1 * m2 * m3 * m4 * n) = n ^ 4 * (m2 - m1) := by
  ring

/-- Exchanging the indices transformed in steps 2 and 3 changes the total cost by m1·n³·(m3 − m2). -/
theorem cost_change_on_swapping_steps_two_and_three (n m1 m2 m3 m4 : ℝ) (hn : 0 < n) (hm1 : 0 < m1) (hm2 : 0 < m2) (hm3 : 0 < m3)
    (hm4 : 0 < m4) :
    m1 * n ^ 4 + m1 * m3 * n ^ 3 + m1 * m3 * m2 * n ^ 2 + m1 * m3 * m2 * m4 * n - (m1 * n ^ 4 + m1 * m2 * n ^ 3 + m1 * m2 * m3 * n ^ 2 + m1 * m2 * m3 * m4 * n) = m1 * n ^ 3 * (m3 - m2) := by
  ring

/-- Exchanging the indices transformed in steps 3 and 4 changes the total cost by m1·m2·n²·(m4 − m3). -/
theorem cost_change_on_swapping_steps_three_and_four (n m1 m2 m3 m4 : ℝ) (hn : 0 < n) (hm1 : 0 < m1) (hm2 : 0 < m2) (hm3 : 0 < m3)
    (hm4 : 0 < m4) :
    m1 * n ^ 4 + m1 * m2 * n ^ 3 + m1 * m2 * m4 * n ^ 2 + m1 * m2 * m4 * m3 * n - (m1 * n ^ 4 + m1 * m2 * n ^ 3 + m1 * m2 * m3 * n ^ 2 + m1 * m2 * m3 * m4 * n) = m1 * m2 * n ^ 2 * (m4 - m3) := by
  ring

/-- For the block (ia|jb), the cost with both virtual indices transformed first minus the cost with both occupied indices transformed first equals (v − o)·n²·(n + o)·(n + v). -/
theorem virtual_first_minus_occupied_first_cost (n o v : ℝ) (hn : 0 < n) (ho : 0 < o) (hv : 0 < v) :
    v * n ^ 4 + v ^ 2 * n ^ 3 + v ^ 2 * o * n ^ 2 + v ^ 2 * o ^ 2 * n - (o * n ^ 4 + o ^ 2 * n ^ 3 + o ^ 2 * v * n ^ 2 + o ^ 2 * v ^ 2 * n) = (v - o) * n ^ 2 * (n + o) * (n + v) := by
  ring

/-- With n − o virtual orbitals and both occupied indices transformed first, the costs of the four steps for (ia|jb) add up to o·n·(2n³ − (n − o)³). -/
theorem occupied_first_cost_closed_form (n o : ℝ) (hn : 0 < n) (ho : 0 < o) :
    o * n ^ 4 + o ^ 2 * n ^ 3 + o ^ 2 * (n - o) * n ^ 2 + o ^ 2 * (n - o) ^ 2 * n = o * n * (2 * n ^ 3 - (n - o) ^ 3) := by
  ring

/-- Three times the occupied fraction x, minus 1 − (1 − x)³, the cost of the last three steps relative to the first when the occupied indices go first, equals x²·(3 − x). -/
theorem three_x_minus_relative_cost_of_last_three_steps (x : ℝ) (hx : 0 < x) :
    3 * x - (1 - (1 - x) ^ 3) = x ^ 2 * (3 - x) := by
  ring

end CostOfTheStepwiseFourIndex
